import Mathlib

/-!
# Orbital angular momentum acting on real d orbitals

The g shift and zero-field splitting of a d³ ion such as Cr³⁺ in aluminium oxide involve matrix elements of orbital angular momentum between real d orbitals. Here x, y and z are real Cartesian coordinates centred on the ion. The orbitals are represented by polynomials, with the common radial factor omitted: xy and yz are t₂ orbitals, and (x² − y²)/2 and (y² − z²)/2 are e orbitals. The factor 1/2 gives the e orbitals the same norm as xy. In units of ħ and up to a phase, L_z acts as x ∂/∂y − y ∂/∂x and L_x acts as y ∂/∂z − z ∂/∂y. The theorems evaluate these differential operators on the polynomials. An expression deriv (fun y ↦ …) y is the partial derivative with respect to y with the other coordinates fixed, and likewise for x and z.
-/

open Real

namespace OrbitalAngularMomentumActingOnReal

/-- The operator y ∂/∂z − z ∂/∂y, which is L_x up to a phase, takes the orbital (x² − y²)/2 to yz with coefficient 1. The z derivative of this orbital is entered directly as 0. -/
theorem lx_maps_x2_minus_y2_to_yz (x y z : ℝ) :
    y * 0 - z * deriv (fun y ↦ (x ^ 2 - y ^ 2) / 2) y = y * z := by
  have hder : HasDerivAt (fun y ↦ (x ^ 2 - y ^ 2) / 2) _ y :=
    (((hasDerivAt_id' _).fun_pow 2).const_sub (x ^ 2)).div_const 2
  rw [hder.deriv]
  ring

/-- The operator x ∂/∂y − y ∂/∂x, which is L_z up to a phase, takes the orbital xy to 2 times the orbital (x² − y²)/2. -/
theorem lz_maps_xy_to_twice_half_x2_minus_y2 (x y : ℝ) :
    x * deriv (fun y ↦ x * y) y - y * deriv (fun x ↦ x * y) x = 2 * ((x ^ 2 - y ^ 2) / 2) := by
  have hder1 : HasDerivAt (fun y ↦ x * y) _ y :=
    (hasDerivAt_id' _).const_mul x
  have hder2 : HasDerivAt (fun x ↦ x * y) _ x :=
    (hasDerivAt_id' _).mul_const y
  rw [hder1.deriv, hder2.deriv]
  ring

/-- The operator y ∂/∂z − z ∂/∂y, which is L_x up to a phase, takes the orbital yz to 2 times the orbital (y² − z²)/2. -/
theorem lx_maps_yz_to_twice_half_y2_minus_z2 (y z : ℝ) :
    y * deriv (fun z ↦ y * z) z - z * deriv (fun y ↦ y * z) y = 2 * ((y ^ 2 - z ^ 2) / 2) := by
  have hder1 : HasDerivAt (fun z ↦ y * z) _ z :=
    (hasDerivAt_id' _).const_mul y
  have hder2 : HasDerivAt (fun y ↦ y * z) _ y :=
    (hasDerivAt_id' _).mul_const z
  rw [hder1.deriv, hder2.deriv]
  ring

end OrbitalAngularMomentumActingOnReal
